import Mathlib

/-!
# Tensor interaction and spin stiffness of a Fermi liquid

An isotropic spin-1/2 Fermi liquid at zero temperature has the spin-dependent interaction N₀f = Fᵃσ·σ′ + G[3(σ·k)(σ′·k) − k²σ·σ′], where N₀ is the total density of states and k = n−s is the difference of two unit momentum directions. Their Cartesian components are nx, nz, sx, sz, kx, kz; s has polar angle t and azimuth πj/3.

A field along ẑ distorts the Fermi surface by the spin vector u = ya·ẑ + yc·(3n(n·ẑ)−ẑ), with uniform amplitude ya and l=2 amplitude yc. The quadratic part of the grand potential per volume, divided by N₀ and excluding the field term, is taken as given: E = S0·ya²/2 + 2G·ya·yc + S2·yc². The stiffnesses S0 = 1+F₀ᵃ and S2 = 1+F₂ᵃ/5 contain the Legendre coefficients of Fᵃ. S0, S2 and the tensor coupling G are assumed positive.
-/

open Real

namespace TensorInteractionAndSpinStiffnessOf

/-- For a direction n with nx = 2/7 and nz = 6/7 and a direction s with polar angle t > 0, the xz element 3·kx·kz of the tensor kernel equals 3·nx·nz + 3·sx·sz minus the mixed term 3(nx·sz + sx·nz). -/
theorem tensor_kernel_xz_element_expansion (t j nx sx kx nz sz kz : ℝ) (ht : 0 < t) (enx : nx = 2 / 7)
    (esx : sx = sin t * cos (π * j / 3)) (ekx : kx = nx - sx) (enz : nz = 6 / 7)
    (esz : sz = cos t) (ekz : kz = nz - sz) :
    3 * kx * kz = 3 * nx * nz + 3 * sx * sz - 3 * (nx * sz + sx * nz) := by
  subst ekz esz enz ekx esx enx
  ring

/-- The derivative of the quadratic energy E with respect to the uniform amplitude ya, at fixed yc, is S0·ya + 2G·yc. -/
theorem quadratic_energy_deriv_uniform_amplitude (S0 S2 G ya yc : ℝ) (hS0 : 0 < S0) (hS2 : 0 < S2) (hG : 0 < G) :
    deriv (fun ya ↦ S0 * ya ^ 2 / 2 + 2 * G * ya * yc + S2 * yc ^ 2) ya = S0 * ya + 2 * G * yc := by
  have hder : HasDerivAt (fun ya ↦ S0 * ya ^ 2 / 2 + 2 * G * ya * yc + S2 * yc ^ 2) _ ya :=
    (((((hasDerivAt_id' _).fun_pow 2).const_mul S0).div_const 2).fun_add (((hasDerivAt_id' _).const_mul (2 * G)).mul_const yc)).add_const (S2 * yc ^ 2)
  rw [hder.deriv]
  ring

/-- The derivative of the quadratic energy E with respect to the l=2 amplitude yc, at fixed ya, is 2(G·ya + S2·yc). -/
theorem quadratic_energy_deriv_l2_amplitude (S0 S2 G ya yc : ℝ) (hS0 : 0 < S0) (hS2 : 0 < S2) (hG : 0 < G) :
    deriv (fun yc ↦ S0 * ya ^ 2 / 2 + 2 * G * ya * yc + S2 * yc ^ 2) yc = 2 * (G * ya + S2 * yc) := by
  have hder : HasDerivAt (fun yc ↦ S0 * ya ^ 2 / 2 + 2 * G * ya * yc + S2 * yc ^ 2) _ yc :=
    (((hasDerivAt_id' _).const_mul (2 * G * ya)).const_add (S0 * ya ^ 2 / 2)).fun_add (((hasDerivAt_id' _).fun_pow 2).const_mul S2)
  rw [hder.deriv]
  ring

/-- At the l=2 amplitude yc = −G·ya/S2, the quadratic energy E equals (S0 − 2G²/S2)·ya²/2, so the stiffness of the uniform polarisation is lowered from S0 by 2G²/S2. -/
theorem l2_admixture_lowers_uniform_stiffness (S0 S2 G ya : ℝ) (hS0 : 0 < S0) (hS2 : 0 < S2) (hG : 0 < G) :
    S0 * ya ^ 2 / 2 + 2 * G * ya * ((-G) * ya / S2) + S2 * ((-G) * ya / S2) ^ 2 = (S0 - 2 * G ^ 2 / S2) * ya ^ 2 / 2 := by
  field_simp
  ring

end TensorInteractionAndSpinStiffnessOf
